import Mathlib

/-!
# Even and odd determinant factors for two neighbouring impurities on a chain

An infinite chain has one orbital per site, site energy zero and the matrix element −hop between nearest neighbours; H₀ is its Hamiltonian. Two equal attractive impurities on neighbouring sites each add −dep to the energy of their site, with hop and dep positive. An energy E below the band is written as E = −hop·(z + 1/z) with 0 < z < 1. The element of the resolvent (E − H₀)⁻¹ between sites m and n is then taken to be −z^|m−n|/(hop·(1/z − z)). In the normalised even and odd combinations of the two impurity orbitals, the resolvent has the diagonal elements g₊ and g₋, where g± = −(1 ± z)/(hop·(1/z − z)). The determinant whose zeros give the bound levels is the product of the factors 1 + dep·g₊ and 1 + dep·g₋.
-/

open Real

namespace EvenAndOddDeterminantFactorsFor

/-- The even determinant factor 1 + dep·g₊ equals (hop − (dep + hop)·z)/(hop·(1 − z)). -/
theorem even_determinant_factor_eq (hop dep z : ℝ) (hhop : 0 < hop) (hdep : 0 < dep) (hz : 0 < z)
    (hne : hop * (1 / z - z) ≠ 0) (hne1 : hop * (1 - z) ≠ 0) :
    1 - dep * (1 + z) / (hop * (1 / z - z)) = (hop - (dep + hop) * z) / (hop * (1 - z)) := by
  grind

/-- The odd determinant factor 1 + dep·g₋ equals (hop − (dep − hop)·z)/(hop·(1 + z)). -/
theorem odd_determinant_factor_eq (hop dep z : ℝ) (hhop : 0 < hop) (hdep : 0 < dep) (hz : 0 < z)
    (hne : hop * (1 / z - z) ≠ 0) :
    1 - dep * (1 - z) / (hop * (1 / z - z)) = (hop - (dep - hop) * z) / (hop * (1 + z)) := by
  grind

end EvenAndOddDeterminantFactorsFor
